import Mathlib

/-!
# Net film gain of a clean deposition-etch supercycle

A supercycle of area-selective deposition consists of M deposition cycles and an isotropic etch that clears all islands from the non-growth area. Each deposition cycle adds the thickness gs to the film on the growth area and to all exposed island surfaces. D is the nucleation delay, the cycle count at which the first nucleus appears. The ratio of island to film etch rate is called rs in the first theorem and q in the second. The first islands reach the radius gs·(M − D), and removing them costs at least the film thickness gs·(M − D)/rs. For M ≥ D, and if the film survives the etch, its net gain is therefore at most gs·(M − (M − D)/rs).
-/

open Real

namespace NetFilmGainOfAClean

/-- The bound on the net film gain equals the thickness gs·D deposited during the nucleation delay plus the thickness gs·(M − D) deposited after it, multiplied by 1 − 1/rs. -/
theorem net_gain_bound_eq_delay_term_add_island_term (gs rs M D : ℝ) (hgs : 0 < gs) (hrs : 0 < rs) (hM : 0 < M) (hD : 0 < D) :
    gs * (M - (M - D) / rs) = gs * D + gs * (M - D) * (1 - 1 / rs) := by
  ring

/-- For an etch-rate ratio q other than 1, the bound on the net film gain, divided by the growth per cycle, is zero when the number of deposition cycles is set to D/(1 − q). -/
theorem net_gain_bound_zero_at_delay_div_one_sub_etch_ratio (q D : ℝ) (hq : 0 < q) (hD : 0 < D) (hne : 1 - q ≠ 0) :
    D / (1 - q) - (D / (1 - q) - D) / q = 0 := by
  field_simp
  ring

end NetFilmGainOfAClean
